import Mathlib

/-!
# Steps toward the temperature series for the second virial coefficient of the Lennard-Jones fluid

Identical classical particles at temperature T interact in pairs through the Lennard-Jones potential u = 4ε(1/x¹² − 1/x⁶), where x = r/σ is their distance in units of σ. The second virial coefficient is B₂ = −2π∫₀^∞ f r² dr, with Mayer function f = exp(−u/kT) − 1. Set T* = kT/ε and w = 1/√T*, and let y = 4w²/x¹² be the repulsive energy in units of kT, so that u/kT = y − 2w√y.

Expanding the attraction gives B₂/(2πσ³/3) = Σ cⱼ T*^(−(2j+1)/4), with cⱼ₊₂/cⱼ = (2j − 1)/[(j + 1)(j + 2)], taken as given here. The variable n, treated as real, numbers the even terms (j = 2n) or the odd terms (j = 2n + 1). In Kummer's series M(a, b, ζ), term n + 1 is term n times ζ(n + a)/[(n + b)(n + 1)].
-/

open Real

namespace StepsTowardTheTemperatureSeriesFor

/-- At reduced distance x > 0, the Lennard-Jones potential in units of ε, 4(1/x¹² − 1/x⁶), equals (2/x⁶ − 1)² − 1. -/
theorem lennard_jones_potential_completed_square (x : ℝ) (hx : 0 < x) :
    4 * (1 / x ^ 12 - 1 / x ^ 6) = (2 * (1 / x ^ 6) - 1) ^ 2 - 1 := by
  ring

/-- For y > 0 and w > 0, the derivative of the Mayer function exp(−y + 2w√y) − 1 with respect to the reduced repulsive energy y, at fixed w, is −(1 − w/√y) exp(−y + 2w√y). -/
theorem mayer_function_derivative_in_repulsive_energy (y w : ℝ) (hy : 0 < y) (hw : 0 < w) :
    deriv (fun y ↦ exp ((-y) + 2 * w * √y) - 1) y = (-(1 - w / √y)) * exp ((-y) + 2 * w * √y) := by
  have hder : HasDerivAt (fun y ↦ exp ((-y) + 2 * w * √y) - 1) _ y :=
    ((hasDerivAt_id' _).fun_neg.fun_add (((hasDerivAt_id' _).sqrt (by positivity)).const_mul (2 * w))).exp.sub_const 1
  rw [hder.deriv]
  ring

/-- For y > 0 and w > 0, the quantity y/2 + 2w² minus 2w√y, the magnitude of the attractive energy in units of kT, equals half the square of √y − 2w. -/
theorem half_repulsion_plus_two_w_sq_minus_attraction_eq_half_square (y w : ℝ) (hy : 0 < y) (hw : 0 < w) :
    (√y - 2 * w) ^ 2 / 2 = y / 2 + 2 * w ^ 2 - 2 * w * √y := by
  grind

/-- At j = 2n, the coefficient ratio (2j − 1)/[(j + 1)(j + 2)] equals (n − 1/4)/[(n + 1/2)(n + 1)], provided the denominators are nonzero. This is the factor in Kummer's series with a = −1/4 and b = 1/2. -/
theorem even_coefficient_ratio_has_kummer_form (n : ℝ) (hne : (2 * n + 1) * (2 * n + 2) ≠ 0) (hne1 : (n + 1 / 2) * (n + 1) ≠ 0) :
    (2 * (2 * n) - 1) / ((2 * n + 1) * (2 * n + 2)) = (n - 1 / 4) / ((n + 1 / 2) * (n + 1)) := by
  field_simp
  ring

/-- At j = 2n + 1, the coefficient ratio (2j − 1)/[(j + 1)(j + 2)] equals (n + 1/4)/[(n + 3/2)(n + 1)], provided the denominators are nonzero. This is the factor in Kummer's series with a = 1/4 and b = 3/2. -/
theorem odd_coefficient_ratio_has_kummer_form (n : ℝ) (hne : (2 * n + 1 + 1) * (2 * n + 1 + 2) ≠ 0) (hne1 : (n + 3 / 2) * (n + 1) ≠ 0) :
    (2 * (2 * n + 1) - 1) / ((2 * n + 1 + 1) * (2 * n + 1 + 2)) = (n + 1 / 4) / ((n + 3 / 2) * (n + 1)) := by
  grind

end StepsTowardTheTemperatureSeriesFor
